import Mathlib

/-!
# Width and placement roughness of a line with two correlated edges

A resist line has two rough edges. Their deviations l (left) and r (right) from their mean positions are both counted positive along the same axis, so the width deviates by r − l and the centre by (l + r)/2. In the theorems, a and b are the standard deviations of the left and right edge, and k is their correlation coefficient, defined by ⟨lr⟩ = kab. All three are assumed positive; k > 0 means that the edges tend to move sideways together. The variances obtained by squaring and averaging are taken as given: σ_w² = a² + b² − 2kab for the width and σ_m² = (a² + b² + 2kab)/4 for the centre. The ratio q = b/a measures the imbalance of the edges and defines the factor g = 2q/(1 + q²).
-/

open Real

namespace WidthAndPlacementRoughnessOfA

/-- For positive a, b and k, the width variance plus four times the centre variance equals 2(a² + b²), which does not depend on the correlation coefficient k. -/
theorem width_variance_add_four_centre_variance (a b k : ℝ) (ha : 0 < a) (hb : 0 < b) (hk : 0 < k) :
    a ^ 2 + b ^ 2 - 2 * k * a * b + 4 * (a ^ 2 + b ^ 2 + 2 * k * a * b) / 4 = 2 * (a ^ 2 + b ^ 2) := by
  ring

/-- For positive a, b and k, the width variance a² + b² − 2kab equals (a² + b²)(1 − kg), where g = 2q/(1 + q²) and q = b/a. -/
theorem width_variance_factorization (a b k : ℝ) (ha : 0 < a) (hb : 0 < b) (hk : 0 < k) :
    (a ^ 2 + b ^ 2) * (1 - k * 2 * (b / a) / (1 + (b / a) ^ 2)) = a ^ 2 + b ^ 2 - 2 * k * a * b := by
  field_simp

end WidthAndPlacementRoughnessOfA
